import Mathlib

/-!
# Surface step left by a coating that dries over a substrate step

A coating dries over a substrate with a raised and a low region, height difference d; the low region has area fraction f. Solids keep their volume and the dry film is pure solids, so without sideways flow a column's dry thickness is its solids volume fraction times its thickness. The film is cast flat with solids fraction p0 and thickness h0 over the raised region; x is the thickness of solvent lost, and pR, pL are the resulting raised and low fractions. When flow stops, p is the common fraction, hr the raised-region thickness, Sf the remaining surface step. M is the mean solids volume per area. In the last theorem x is instead the common solids fraction and Sx the surface step there; flow removes the part Λ dx of the step, giving dS/dx = (d − S)/x − ΛS.
-/

open Real

namespace SurfaceStepLeftByACoating

/-- The derivative of a column's solids fraction p0·h0/(h0 − x) with respect to the lost solvent thickness x equals that fraction divided by the current thickness h0 − x. -/
theorem solids_fraction_derivative_eq_fraction_over_thickness (x p0 h0 : ℝ) (hx : 0 < x) (hp0 : 0 < p0) (hh0 : 0 < h0) (hne : h0 - x ≠ 0) :
    deriv (fun x ↦ p0 * h0 / (h0 - x)) x = p0 * h0 / (h0 - x) / (h0 - x) := by
  have hder : HasDerivAt (fun x ↦ p0 * h0 / (h0 - x)) _ x :=
    (hasDerivAt_const _ (p0 * h0)).fun_div ((hasDerivAt_id' _).const_sub h0) hne
  rw [hder.deriv]
  field_simp
  ring

/-- If a step Sf remains when flow stops and both regions have solids fraction p, the dry surface heights d + p·hr and p·(hr + d − Sf) differ by (1 − p)·d + p·Sf. -/
theorem dry_step_with_residual_step_when_flow_stops (p hr d Sf : ℝ) (hp : 0 < p) (hhr : 0 < hr) (hd : 0 < d) (hSf : 0 < Sf) :
    d + p * hr - p * (hr + d - Sf) = (1 - p) * d + p * Sf := by
  ring

/-- After both regions of the flat cast film lose the same solvent thickness x without sideways flow, the raised and low solids fractions differ by pR − pL = p0·x·d/((h0 − x)(h0 + d − x)). -/
theorem solids_fraction_difference_after_equal_solvent_loss (x p0 h0 d pL pR : ℝ) (hx : 0 < x) (hp0 : 0 < p0) (hh0 : 0 < h0) (hd : 0 < d)
    (hne : h0 + d - x ≠ 0) (hne1 : h0 - x ≠ 0) (hne2 : (h0 - x) * (h0 + d - x) ≠ 0)
    (epL : pL = p0 * (h0 + d) / (h0 + d - x)) (epR : pR = p0 * h0 / (h0 - x)) :
    pR - pL = p0 * x * d / ((h0 - x) * (h0 + d - x)) := by
  subst epR epL
  field_simp
  ring

/-- After both regions lose the same solvent thickness x without sideways flow, the dry surface step (1 − pL)·d + (pR − pL)·(h0 − x) equals (1 − p0)·d, independent of x. -/
theorem dry_step_after_equal_solvent_loss_set_by_casting_fraction (x p0 h0 d pL pR : ℝ) (hx : 0 < x) (hp0 : 0 < p0) (hh0 : 0 < h0) (hd : 0 < d)
    (hne : h0 + d - x ≠ 0) (hne1 : h0 - x ≠ 0) (epL : pL = p0 * (h0 + d) / (h0 + d - x))
    (epR : pR = p0 * h0 / (h0 - x)) :
    (1 - pL) * d + (pR - pL) * (h0 - x) = (1 - p0) * d := by
  subst epR epL
  field_simp
  ring

/-- For a flat top with uniform solids fraction p when flow stops, the raised region's dry thickness, p times its wet thickness M/p − f·d, equals M − p·f·d. -/
theorem raised_region_dry_thickness_from_mean_solids (p d f M : ℝ) (hp : 0 < p) (hd : 0 < d) (hf : 0 < f) (hM : 0 < M) :
    p * (M / p - f * d) = M - p * f * d := by
  field_simp

/-- For a flat top with uniform solids fraction p when flow stops, the low region's dry thickness, p times its wet thickness M/p − f·d + d, equals M + p·(1 − f)·d. -/
theorem low_region_dry_thickness_from_mean_solids (p d f M : ℝ) (hp : 0 < p) (hd : 0 < d) (hf : 0 < f) (hM : 0 < M) :
    p * (M / p - f * d + d) = M + p * (1 - f) * d := by
  field_simp
  ring

/-- As a function of the solids fraction x, the surface step S = d·(1 − p0³/x³)/3 satisfies dS/dx = (d − S)/x − ΛS with the levelling rate Λ = 2/x. -/
theorem step_solves_levelling_equation_for_rate_two_over_fraction (x p0 d Sx : ℝ) (hx : 0 < x) (hp0 : 0 < p0) (hd : 0 < d)
    (eSx : Sx = d * (1 - p0 ^ 3 / x ^ 3) / 3) :
    deriv (fun x ↦ d * (1 - p0 ^ 3 / x ^ 3) / 3) x = (d - Sx) / x - 2 / x * Sx := by
  subst eSx
  have hder : HasDerivAt (fun x ↦ d * (1 - p0 ^ 3 / x ^ 3) / 3) _ x :=
    ((((hasDerivAt_const _ (p0 ^ 3)).fun_div ((hasDerivAt_id' _).fun_pow 3) (by positivity)).const_sub 1).const_mul d).div_const 3
  rw [hder.deriv]
  field_simp
  ring

end SurfaceStepLeftByACoating
